import Mathlib

/-!
# H₂ with one orbital per atom: shared electrons and energy

Two hydrogen atoms form H₂, with one real, normalised orbital on each atom; ov is the overlap integral of the two orbitals. The shared-electron number is the sum of the electron populations projected onto the two atomic orbital spaces, minus the population projected onto their combined space. It is 2·ov when both electrons occupy the bonding orbital, and 4·ov²/(1 + ov²) for the covalent singlet.

For the energy, the orbitals are Gaussians exp(−α r²), with r the distance from the orbital's own nucleus, and both electrons occupy the bonding orbital. In Hartree atomic units, with the nuclei fixed at distance R and the product √α·R held constant, the kinetic energy is α·tk and the total Coulomb energy, including nuclear repulsion, is −√α·vc. Thus vc is the Coulomb coefficient with its sign reversed, taken as positive.
-/

open Real

namespace HWithOneOrbitalPerAtom

/-- At equal overlap, the shared-electron number of the doubly occupied bonding orbital minus that of the covalent singlet equals 2·ov·(1 − ov)²/(1 + ov²). -/
theorem shared_number_bonding_sub_covalent (ov : ℝ) (hov : 0 < ov) :
    2 * ov - 4 * ov ^ 2 / (1 + ov ^ 2) = 2 * ov * (1 - ov) ^ 2 / (1 + ov ^ 2) := by
  field_simp
  ring

/-- When √α = vc/(2·tk), the energy α·tk − √α·vc equals −vc²/(4·tk). -/
theorem energy_at_sqrt_exponent_vc_div_two_tk (tk vc : ℝ) (htk : 0 < tk) (hvc : 0 < vc) :
    ((-vc) / (2 * tk)) ^ 2 * tk + (-vc) / (2 * tk) * vc = (-vc ^ 2) / (4 * tk) := by
  field_simp
  ring

end HWithOneOrbitalPerAtom
